import Mathlib

/-!
# Diffusing atoms in a tube with recombining walls

Atoms diffuse as a dilute species through a gas at rest in a tube, in a steady state and at uniform temperature. They are lost only at the walls, where a fraction p of the striking atoms recombines. Near the wall, the velocity distribution is a Maxwell distribution plus a term proportional to the cosine of the angle to the wall normal. N0 is the atom density there, vv the mean thermal speed and Gw the net flux of atoms into the wall. The flux striking the wall is N0·vv/4 + Gw/2.

The tube is open at z = 0 and closed at z = ell by a flat plate of the wall material. For one diffusion mode, k is the inverse of its decay length in an endless tube. The number sg is h/(D·k), with D the diffusion coefficient and h the ratio of net wall flux to density at the wall.
-/

open Real

namespace DiffusingAtomsInATubeWith

/-- The net flux Gw = p·vv·N0/(4(1 − p/2)) into the wall equals the fraction p of the flux striking the wall. -/
theorem net_wall_flux_eq_recombining_part_of_striking_flux (p N0 vv Gw : ℝ) (hp : 0 < p) (hN0 : 0 < N0) (hvv : 0 < vv) (hne : 4 * (1 - p / 2) ≠ 0)
    (eGw : Gw = p * vv * N0 / (4 * (1 - p / 2))) :
    p * (N0 * vv / 4 + Gw / 2) = Gw := by
  subst eGw
  grind

/-- For the axial profile exp(−k·z) + (1 − sg)/(1 + sg)·exp(−k·(2·ell − z)), the negative derivative with respect to z at the end plate equals sg·k times the value of the profile there. -/
theorem axial_profile_satisfies_end_plate_condition (k ell sg : ℝ) (hk : 0 < k) (hell : 0 < ell) (hsg : 0 < sg) :
    -deriv (fun z ↦ exp ((-k) * z) + (1 - sg) / (1 + sg) * exp ((-k) * (2 * ell - z))) ell = sg * k * (exp ((-k) * ell) + (1 - sg) / (1 + sg) * exp ((-k) * (2 * ell - ell))) := by
  have hder : HasDerivAt (fun z ↦ exp ((-k) * z) + (1 - sg) / (1 + sg) * exp ((-k) * (2 * ell - z))) _ ell :=
    ((hasDerivAt_id' _).const_mul (-k)).exp.fun_add ((((hasDerivAt_id' _).const_sub (2 * ell)).const_mul (-k)).exp.const_mul ((1 - sg) / (1 + sg)))
  rw [hder.deriv]
  field_simp
  ring

end DiffusingAtomsInATubeWith
